import Mathlib

/-!
# Current balance at the write level of a subthreshold SRAM cell

An SRAM storage node is pulled down by an access transistor against a pull-up, both in weak inversion. Bitline and opposite node are at 0, the wordline at V_DD; other current paths are neglected. With thermal voltage v_T, xs is the node voltage (the access transistor's drain-source voltage) divided by v_T, us = V_DD/v_T, ys = exp(−xs) and es = exp(−us). Both gs and gl denote g, the pull-up's saturation current divided by the access transistor's. In units of the latter, the net current into the node is F = gs·(1 − exp(xs − us)) − (1 − exp(−xs)), which vanishes at the write level. Channel current is diffusive, with electron density linear in zs, the distance from the source; Ls is the channel length. For g < 1, the write level is approximately −v_T·ln(1 − g) when η = g·es/(1 − g)² is small.
-/

open Real

namespace CurrentBalanceAtTheWriteLevel

/-- For the linear electron density profile 1 + (exp(−xs) − 1)·zs/Ls, in units of the density at the source, −Ls times the derivative with respect to zs equals the drain factor 1 − exp(−xs). -/
theorem linear_density_gradient_gives_drain_factor (xs zs Ls : ℝ) (hxs : 0 < xs) (hzs : 0 < zs) (hLs : 0 < Ls) :
    (-Ls) * deriv (fun zs ↦ 1 + (exp (-xs) - 1) * zs / Ls) zs = 1 - exp (-xs) := by
  have hder : HasDerivAt (fun zs ↦ 1 + (exp (-xs) - 1) * zs / Ls) _ zs :=
    (((hasDerivAt_id' _).const_mul (exp (-xs) - 1)).div_const Ls).const_add 1
  rw [hder.deriv]
  field_simp
  ring

/-- The derivative of the normalised net current F with respect to the normalised node voltage xs is −gs·exp(xs − us) − exp(−xs). -/
theorem net_current_derivative_in_node_voltage (xs us gs : ℝ) (hxs : 0 < xs) (hus : 0 < us) (hgs : 0 < gs) :
    deriv (fun xs ↦ gs * (1 - exp (xs - us)) - (1 - exp (-xs))) xs = (-gs) * exp (xs - us) - exp (-xs) := by
  have hder : HasDerivAt (fun xs ↦ gs * (1 - exp (xs - us)) - (1 - exp (-xs))) _ xs :=
    ((((hasDerivAt_id' _).sub_const us).exp.const_sub 1).const_mul gs).fun_sub ((hasDerivAt_id' _).fun_neg.exp.const_sub 1)
  rw [hder.deriv]
  ring

/-- The normalised net current, written in terms of ys and multiplied by ys, equals the quadratic ys² − (1 − gs)·ys − gs·exp(−us). -/
theorem net_current_times_ys_is_quadratic (us gs ys : ℝ) (hus : 0 < us) (hgs : 0 < gs) (hys : 0 < ys) :
    ys * (gs * (1 - exp (-us) / ys) - (1 - ys)) = ys ^ 2 - (1 - gs) * ys - gs * exp (-us) := by
  field_simp
  ring

/-- For a positive current ratio gl other than 1, the parameter η = gl·es/(1 − gl)² is unchanged when gl is replaced by 1/gl. -/
theorem eta_invariant_under_inverting_current_ratio (es gl : ℝ) (hes : 0 < es) (hgl : 0 < gl) (hne : (1 - 1 / gl) ^ 2 ≠ 0)
    (hne1 : (1 - gl) ^ 2 ≠ 0) :
    es / gl / (1 - 1 / gl) ^ 2 = gl * es / (1 - gl) ^ 2 := by
  field_simp
  ring

/-- The normalised net current F equals the mismatch gs − 1, which does not depend on the node voltage, plus the difference exp(−xs) − gs·exp(xs − us). -/
theorem net_current_as_mismatch_plus_exponentials (xs us gs : ℝ) (hxs : 0 < xs) (hus : 0 < us) (hgs : 0 < gs) :
    gs * (1 - exp (xs - us)) - (1 - exp (-xs)) = gs - 1 + exp (-xs) - gs * exp (xs - us) := by
  ring

end CurrentBalanceAtTheWriteLevel
